import Mathlib

/-!
# Sensitivity of ionisation coefficients to the two gains of an avalanche photodiode

A GaN photodiode multiplies carriers in a layer of width W with a uniform field. Ionisation is local and confined to this layer; recombination, trapping and space charge are neglected. At one bias, u is the gain for electron injection and v the gain for hole injection. With the logarithmic mean Λ(u, v) = (u − v)/ln(u/v), the model gives A = αW = (u − 1)/Λ and B = βW = (v − 1)/Λ, where α and β are the ionisation coefficients of electrons and holes. These expressions are taken as given. The theorems compute logarithmic derivatives, which carry relative errors of the gains into A and B to first order. In the theorems on Λ alone, u and v can be any distinct positive numbers. The comments write θ = u/(u − v) − 1/ln(u/v); log is the natural logarithm.
-/

open Real

namespace SensitivityOfIonisationCoefficientsToThe

/-- For distinct positive u and v, the logarithmic mean satisfies u ∂(ln Λ)/∂u = θ at fixed v. -/
theorem log_mean_sensitivity_to_first_argument (u v : ℝ) (hu : 0 < u) (hv : 0 < v) (hne : log (u / v) ≠ 0) (hne1 : u - v ≠ 0) :
    u * deriv (fun u ↦ log ((u - v) / log (u / v))) u = u / (u - v) - 1 / log (u / v) := by
  have hder : HasDerivAt (fun u ↦ log ((u - v) / log (u / v))) _ u :=
    (((hasDerivAt_id' _).sub_const v).fun_div (((hasDerivAt_id' _).div_const v).log (by positivity)) hne).log (by positivity)
  rw [hder.deriv]
  field_simp

/-- For distinct positive u and v, the logarithmic mean satisfies v ∂(ln Λ)/∂v = 1 − θ at fixed u. -/
theorem log_mean_sensitivity_to_second_argument (u v : ℝ) (hu : 0 < u) (hv : 0 < v) (hne : log (u / v) ≠ 0) (hne1 : u - v ≠ 0) :
    v * deriv (fun v ↦ log ((u - v) / log (u / v))) v = 1 - (u / (u - v) - 1 / log (u / v)) := by
  have hder : HasDerivAt (fun v ↦ log ((u - v) / log (u / v))) _ v :=
    (((hasDerivAt_id' _).const_sub u).fun_div (((hasDerivAt_const _ u).fun_div (hasDerivAt_id' _) (by positivity)).log (by positivity)) hne).log (by positivity)
  rw [hder.deriv]
  field_simp
  ring

/-- For distinct positive gains with u ≠ 1, the logarithmic derivative of A = (u − 1)/Λ with respect to the electron gain u, at fixed hole gain v, is u ∂(ln |A|)/∂u = 1/(u − 1) + 1 − θ. -/
theorem electron_coefficient_sensitivity_to_electron_gain (u v : ℝ) (hu : 0 < u) (hv : 0 < v) (hne : u - v ≠ 0) (hne1 : u - 1 ≠ 0)
    (hne2 : log (u / v) ≠ 0) :
    u * deriv (fun u ↦ log ((u - 1) * log (u / v) / (u - v))) u = 1 / (u - 1) + 1 - (u / (u - v) - 1 / log (u / v)) := by
  have hder : HasDerivAt (fun u ↦ log ((u - 1) * log (u / v) / (u - v))) _ u :=
    ((((hasDerivAt_id' _).sub_const 1).fun_mul (((hasDerivAt_id' _).div_const v).log (by positivity))).fun_div ((hasDerivAt_id' _).sub_const v) hne).log (by positivity)
  rw [hder.deriv]
  field_simp
  ring

/-- For distinct positive gains with v ≠ 1, the logarithmic derivative of B = (v − 1)/Λ with respect to the hole gain v, at fixed electron gain u, is v ∂(ln |B|)/∂v = 1/(v − 1) + θ. -/
theorem hole_coefficient_sensitivity_to_hole_gain (u v : ℝ) (hu : 0 < u) (hv : 0 < v) (hne : u - v ≠ 0) (hne1 : v - 1 ≠ 0)
    (hne2 : log (u / v) ≠ 0) :
    v * deriv (fun v ↦ log ((v - 1) * log (u / v) / (u - v))) v = 1 / (v - 1) + u / (u - v) - 1 / log (u / v) := by
  have hder : HasDerivAt (fun v ↦ log ((v - 1) * log (u / v) / (u - v))) _ v :=
    ((((hasDerivAt_id' _).sub_const 1).fun_mul (((hasDerivAt_const _ u).fun_div (hasDerivAt_id' _) (by positivity)).log (by positivity))).fun_div ((hasDerivAt_id' _).const_sub u) hne).log (by positivity)
  rw [hder.deriv]
  field_simp
  ring

end SensitivityOfIonisationCoefficientsToThe
